import Mathlib

/-!
# Drift in four-reading comparisons of two wafers

Two wafers, A and B, are compared on one sheet-resistance probe by four readings at equal time spacing T, two on each wafer. The mean of the B readings is subtracted from the mean of the A readings; noise is left out. An additive drift a + b·t + q2·t², with t the time, is common to both wafers. Its contributions to the difference are dABBA, dABAB and dBAAB for the reading orders ABBA, ABAB and BAAB. The first reading is at time t0, or at t5 in the BAAB block. In a separate model without additive drift, the sheet resistances RA and RB are multiplied by the gain 1 + g0 + g1·x, where x is the time measured from the block centre t0 + 3T/2.
-/

open Real

namespace DriftInFourReadingComparisonsOf

/-- In the order ABBA, a quadratic drift contributes 2·q2·T² to the difference A minus B, whatever the starting time and the coefficients a and b. -/
theorem abba_bias_of_quadratic_drift (t0 T a b q2 dABBA : ℝ)
    (edABBA : dABBA = (a + b * t0 + q2 * t0 ^ 2 + (a + b * (t0 + 3 * T) + q2 * (t0 + 3 * T) ^ 2)) / 2 - (a + b * (t0 + T) + q2 * (t0 + T) ^ 2 + (a + b * (t0 + 2 * T) + q2 * (t0 + 2 * T) ^ 2)) / 2) :
    dABBA = 2 * q2 * T ^ 2 := by
  subst edABBA
  ring

/-- In the order ABAB, a quadratic drift contributes −T times the time derivative of the drift at the block centre to the difference A minus B. -/
theorem abab_bias_eq_neg_spacing_mul_central_slope (t0 T a b q2 dABAB : ℝ)
    (edABAB : dABAB = (a + b * t0 + q2 * t0 ^ 2 + (a + b * (t0 + 2 * T) + q2 * (t0 + 2 * T) ^ 2)) / 2 - (a + b * (t0 + T) + q2 * (t0 + T) ^ 2 + (a + b * (t0 + 3 * T) + q2 * (t0 + 3 * T) ^ 2)) / 2) :
    dABAB = (-T) * deriv (fun t ↦ a + b * t + q2 * t ^ 2) (t0 + 3 * T / 2) := by
  subst edABAB
  have hder : HasDerivAt (fun t ↦ a + b * t + q2 * t ^ 2) _ (t0 + 3 * T / 2) :=
    (((hasDerivAt_id' _).const_mul b).const_add a).fun_add (((hasDerivAt_id' _).fun_pow 2).const_mul q2)
  rw [hder.deriv]
  ring

/-- In the order BAAB, a quadratic drift contributes −2·q2·T² to the difference A minus B. -/
theorem baab_bias_of_quadratic_drift (t5 T a b q2 dBAAB : ℝ)
    (edBAAB : dBAAB = (a + b * (t5 + T) + q2 * (t5 + T) ^ 2 + (a + b * (t5 + 2 * T) + q2 * (t5 + 2 * T) ^ 2)) / 2 - (a + b * t5 + q2 * t5 ^ 2 + (a + b * (t5 + 3 * T) + q2 * (t5 + 3 * T) ^ 2)) / 2) :
    dBAAB = (-2) * q2 * T ^ 2 := by
  subst edBAAB
  ring

/-- The drift contributions of one ABBA block and one BAAB block with the same spacing and the same quadratic drift average to zero, whatever the starting times of the two blocks. -/
theorem abba_baab_average_cancels_quadratic_drift (t0 t5 T a b q2 dABBA dBAAB : ℝ)
    (edABBA : dABBA = (a + b * t0 + q2 * t0 ^ 2 + (a + b * (t0 + 3 * T) + q2 * (t0 + 3 * T) ^ 2)) / 2 - (a + b * (t0 + T) + q2 * (t0 + T) ^ 2 + (a + b * (t0 + 2 * T) + q2 * (t0 + 2 * T) ^ 2)) / 2)
    (edBAAB : dBAAB = (a + b * (t5 + T) + q2 * (t5 + T) ^ 2 + (a + b * (t5 + 2 * T) + q2 * (t5 + 2 * T) ^ 2)) / 2 - (a + b * t5 + q2 * t5 ^ 2 + (a + b * (t5 + 3 * T) + q2 * (t5 + 3 * T) ^ 2)) / 2) :
    (dABBA + dBAAB) / 2 = 0 := by
  subst edBAAB edABBA
  ring

/-- With a gain that drifts linearly in time, the noise-free ABBA difference is RA − RB multiplied by the gain at the block centre, 1 + g0. -/
theorem abba_difference_under_linear_gain_drift (t0 T RA RB g0 g1 : ℝ) :
    RA * (1 + g0 + g1 * (t0 - t0 - 3 * T / 2) + (1 + g0 + g1 * (t0 + 3 * T - t0 - 3 * T / 2))) / 2 - RB * (1 + g0 + g1 * (t0 + T - t0 - 3 * T / 2) + (1 + g0 + g1 * (t0 + 2 * T - t0 - 3 * T / 2))) / 2 = (1 + g0) * (RA - RB) := by
  ring

end DriftInFourReadingComparisonsOf
